import Mathlib

/-!
# Spin with biaxial anisotropy in a hard-axis field: classical energy and quenching field

A spin S has H = −D·Sz² + E(Sx² − Sy²) − h·Sx, with 0 < E < D and Zeeman energy h; x is the hard axis. Up to a constant, H = (D+E)Sx² + (D−E)Sy² − h·Sx.

For large S the spin is a classical vector: u = Sx/S, and ph is its azimuth about x, measured from z. Further, Sp = S, ka = D+E, lam = (D−E)/(D+E), u0 = h/(2·ka·Sp), and en is the energy in units of ka·Sp², counted from its minimum when |u0| < 1.

Interference of two tunnelling paths quenches the ground splitting at values of h spaced by hₚ = 2√(2E(E+D)). For S = 3/2, diagonalisation shows that a crossing of the two lowest levels at h > 0 requires h² = 4κ² − (D−E)², where κ = (D+3E)/2. Here Dy = D, Ey = E and ky = κ.
-/

open Real

namespace SpinWithBiaxialAnisotropyInA

/-- The classical anisotropy energy ka·Sp²·(u² + lam·(1 − u²)·sin² ph) plus the Zeeman term −h·Sp·u, with h = 2·ka·Sp·u0, equals ka·Sp²·(en − u0²), where en = (u − u0)² + lam·(1 − u²)·sin² ph. -/
theorem classical_energy_completed_square (ph Sp ka lam u0 u en : ℝ) (hph : 0 < ph) (hSp : 0 < Sp) (hka : 0 < ka) (hlam : 0 < lam)
    (hu0 : 0 < u0) (een : en = (u - u0) ^ 2 + lam * (1 - u ^ 2) * (sin ph) ^ 2) :
    ka * Sp ^ 2 * (u ^ 2 + lam * (1 - u ^ 2) * (sin ph) ^ 2) - 2 * ka * Sp * u0 * Sp * u = ka * Sp ^ 2 * (en - u0 ^ 2) := by
  subst een
  ring

/-- With κ = (D+3E)/2, the expression 4κ² − (D−E)² for the squared Zeeman energy at the spin-3/2 level crossing equals 8E(E+D), which is the square of the quenching period hₚ. -/
theorem spin_three_halves_crossing_field_sq_eq_quenching_period_sq (Dy Ey ky : ℝ) (hDy : 0 < Dy) (hEy : 0 < Ey) (eky : ky = (Dy + 3 * Ey) / 2) :
    4 * ky ^ 2 - (Dy - Ey) ^ 2 = 8 * Ey * (Ey + Dy) := by
  subst eky
  ring

end SpinWithBiaxialAnisotropyInA
